import Mathlib

/-!
# Etching of silicon by O₂: response to molecular mass, gas temperature and wafer temperature

Ideal O₂ gas, arriving without collisions, etches oxide-free silicon by O₂ + 2Si → 2SiO. The surface recedes at speed v = 2sP/(n√(2π·m·th)): s is the reaction probability, P the pressure, n the solid's atomic density, m the molecular mass, and th Boltzmann's constant times the gas temperature. With gas number density q, P = q·th.

Oxygen atoms adsorb at constant flux J and each leaves as SiO at rate k; nt is their number per area at time t after a clean start.

In a trapping model, O₂ is trapped with constant probability A, then reacts or returns to the gas at Arrhenius rates. At wafer temperature T the reaction probability is sT = A/(1 + g·exp(−D/T)). Here g is the constant prefactor ratio, return over reaction, and D is the activation energy of return minus that of reaction, divided by Boltzmann's constant.
-/

open Real

namespace EtchingOfSiliconByOResponse

/-- At fixed pressure, gas temperature and reaction probability, the logarithmic sensitivity of the recession speed to the molecular mass, m·d(ln v)/dm, is −1/2. -/
theorem etch_speed_log_sensitivity_to_molecular_mass (m th n s P : ℝ) (hm : 0 < m) (hth : 0 < th) (hn : 0 < n) (hs : 0 < s) (hP : 0 < P) :
    m * deriv (fun m ↦ log (2 * s * P / (n * √(2 * π * m * th)))) m = (-1) / 2 := by
  have hder : HasDerivAt (fun m ↦ log (2 * s * P / (n * √(2 * π * m * th)))) _ m :=
    ((hasDerivAt_const _ (2 * s * P)).fun_div (((((hasDerivAt_id' _).const_mul (2 * π)).mul_const th).sqrt (by positivity)).const_mul n) (by positivity)).log (by positivity)
  rw [hder.deriv]
  field_simp
  rw [Real.sq_sqrt (by positivity)]
  ring

/-- At fixed pressure and reaction probability, the logarithmic sensitivity of the recession speed to the gas temperature, th·d(ln v)/d(th), is −1/2. -/
theorem etch_speed_log_sensitivity_to_gas_temperature_at_fixed_pressure (m th n s P : ℝ) (hm : 0 < m) (hth : 0 < th) (hn : 0 < n) (hs : 0 < s) (hP : 0 < P) :
    th * deriv (fun th ↦ log (2 * s * P / (n * √(2 * π * m * th)))) th = (-1) / 2 := by
  have hder : HasDerivAt (fun th ↦ log (2 * s * P / (n * √(2 * π * m * th)))) _ th :=
    ((hasDerivAt_const _ (2 * s * P)).fun_div ((((hasDerivAt_id' _).const_mul (2 * π * m)).sqrt (by positivity)).const_mul n) (by positivity)).log (by positivity)
  rw [hder.deriv]
  field_simp
  rw [Real.sq_sqrt (by positivity)]
  ring

/-- At fixed gas number density q and reaction probability, so that the pressure is q·th, the logarithmic sensitivity of the recession speed to the gas temperature, th·d(ln v)/d(th), is +1/2. -/
theorem etch_speed_log_sensitivity_to_gas_temperature_at_fixed_density (m th n s q : ℝ) (hm : 0 < m) (hth : 0 < th) (hn : 0 < n) (hs : 0 < s) (hq : 0 < q) :
    th * deriv (fun th ↦ log (2 * s * q * th / (n * √(2 * π * m * th)))) th = 1 / 2 := by
  have hder : HasDerivAt (fun th ↦ log (2 * s * q * th / (n * √(2 * π * m * th)))) _ th :=
    (((hasDerivAt_id' _).const_mul (2 * s * q)).fun_div ((((hasDerivAt_id' _).const_mul (2 * π * m)).sqrt (by positivity)).const_mul n) (by positivity)).log (by positivity)
  rw [hder.deriv]
  field_simp
  rw [Real.sq_sqrt (by positivity)]
  ring

/-- For t > 0, the adsorbed oxygen per area, nt = J(1 − exp(−kt))/k, has a time derivative equal to the supply J minus the departure k·nt as SiO. -/
theorem adsorbed_oxygen_satisfies_rate_equation (J k t nt : ℝ) (hJ : 0 < J) (hk : 0 < k) (ht : 0 < t)
    (ent : nt = J * (1 - exp ((-k) * t)) / k) :
    deriv (fun t ↦ J * (1 - exp ((-k) * t)) / k) t = J - k * nt := by
  subst ent
  have hder : HasDerivAt (fun t ↦ J * (1 - exp ((-k) * t)) / k) _ t :=
    ((((hasDerivAt_id' _).const_mul (-k)).exp.const_sub 1).const_mul J).div_const k
  rw [hder.deriv]
  field_simp
  ring

/-- In the trapping model, with the higher activation energy for return to the gas (D > 0), the derivative of the logarithm of the reaction probability with respect to the wafer temperature is −(1 − sT/A)·D/T². -/
theorem log_reaction_probability_derivative_in_wafer_temperature (A g D T sT : ℝ) (hA : 0 < A) (hg : 0 < g) (hD : 0 < D) (hT : 0 < T)
    (esT : sT = A / (1 + g * exp ((-D) / T))) :
    deriv (fun T ↦ log (A / (1 + g * exp ((-D) / T)))) T = (-(1 - sT / A)) * D / T ^ 2 := by
  subst esT
  have hder : HasDerivAt (fun T ↦ log (A / (1 + g * exp ((-D) / T)))) _ T :=
    ((hasDerivAt_const _ A).fun_div ((((hasDerivAt_const _ (-D)).fun_div (hasDerivAt_id' _) (by positivity)).exp.const_mul g).const_add 1) (by positivity)).log (by positivity)
  rw [hder.deriv]
  field_simp
  ring

end EtchingOfSiliconByOResponse
